import Mathlib

/-!
# Trap filling and breakdown of an insulating film

An insulating film of thickness d and area A is divided into cubic cells of side a, stacked in straight columns from electrode to electrode. A cell is filled if it holds at least one trap, and the film fails once all cells of some column are filled. Cells are filled independently, each with probability p. The critical trap density N is the number of traps per volume at which the film survives with probability 1/e. For many columns and a fixed number d/a of cells per column, it is taken in its dilute form N = a⁻³(a²/A)^(a/d), so that its natural logarithm is −3 log a + (a/d) log(a²/A).
-/

open Real

namespace TrapFillingAndBreakdownOfAn

/-- For two columns of two cells each, the probabilities of surviving with zero, one or two filled cells add up to (1 − p²)², the probability that neither column is full. -/
theorem survival_sum_eq_product_for_two_columns_of_two_cells (p : ℝ) (hp : 0 < p) :
    (1 - p) ^ 4 + 4 * p * (1 - p) ^ 3 + 4 * p ^ 2 * (1 - p) ^ 2 = (1 - p ^ 2) ^ 2 := by
  ring

/-- The derivative of the logarithm of the dilute critical trap density with respect to log A, written as A times the derivative with respect to A, is −a/d. -/
theorem log_critical_density_slope_in_log_area (a d A : ℝ) (ha : 0 < a) (hd : 0 < d) (hA : 0 < A) :
    A * deriv (fun A ↦ (-3) * log a + a / d * log (a ^ 2 / A)) A = (-a) / d := by
  have hder : HasDerivAt (fun A ↦ (-3) * log a + a / d * log (a ^ 2 / A)) _ A :=
    ((((hasDerivAt_const _ (a ^ 2)).fun_div (hasDerivAt_id' _) (by positivity)).log (by positivity)).const_mul (a / d)).const_add ((-3) * log a)
  rw [hder.deriv]
  field_simp
  ring

end TrapFillingAndBreakdownOfAn
